import Mathlib

/-!
# Reactant and site balances in a saturating cross-flow dose

A dilute reactant flows at uniform speed u through a flat channel of height H, with inlet density n₀ and no longitudinal diffusion. One wall carries N sites per area, each consuming one molecule irreversibly. The wall flux is K·n_w·s, with K a rate coefficient, n_w the reactant density at the wall and s the unmodified site fraction. At position z and time t, xi = Kz/(uH) and tau = Kn₀(t − z/u)/N.

With c the height-averaged density over n₀ and w = n_w/n₀, the balances are ∂c/∂xi = ∂s/∂tau = −w·s. Perfect transverse mixing sets w = c; its profiles for c and s are c0 = exp(tau)/den and s0 = exp(xi)/den, where den = exp(tau) + exp(xi) − 1. Finite transverse diffusivity D gives, to leading order, c = w(1 + dl·s) with dl = KH/(3D), leading to (1 + dl·s)/(s(1 − s))·∂s/∂xi = 1.
-/

open Real

namespace ReactantAndSiteBalancesInA

/-- For positive xi and tau, the perfect-mixing profiles satisfy the gas balance ∂c0/∂xi = −c0·s0. -/
theorem perfect_mixing_satisfies_gas_balance (xi tau den c0 s0 : ℝ) (hxi : 0 < xi) (htau : 0 < tau) (hne : den ≠ 0)
    (hne1 : exp tau + exp xi - 1 ≠ 0) (eden : den = exp tau + exp xi - 1)
    (ec0 : c0 = exp tau / den) (es0 : s0 = exp xi / den) :
    deriv (fun xi ↦ exp tau / (exp tau + exp xi - 1)) xi = (-c0) * s0 := by
  subst es0 ec0 eden
  have hder : HasDerivAt (fun xi ↦ exp tau / (exp tau + exp xi - 1)) _ xi :=
    (hasDerivAt_const _ (exp tau)).fun_div (((hasDerivAt_id' _).exp.const_add (exp tau)).sub_const 1) hne1
  rw [hder.deriv]
  field_simp
  ring

/-- For positive xi and tau, the perfect-mixing profiles satisfy the site balance ∂s0/∂tau = −c0·s0. -/
theorem perfect_mixing_satisfies_site_balance (xi tau den c0 s0 : ℝ) (hxi : 0 < xi) (htau : 0 < tau) (hne : den ≠ 0)
    (hne1 : exp tau + exp xi - 1 ≠ 0) (eden : den = exp tau + exp xi - 1)
    (ec0 : c0 = exp tau / den) (es0 : s0 = exp xi / den) :
    deriv (fun tau ↦ exp xi / (exp tau + exp xi - 1)) tau = (-c0) * s0 := by
  subst es0 ec0 eden
  have hder : HasDerivAt (fun tau ↦ exp xi / (exp tau + exp xi - 1)) _ tau :=
    (hasDerivAt_const _ (exp xi)).fun_div (((hasDerivAt_id' _).exp.add_const (exp xi)).sub_const 1) hne1
  rw [hder.deriv]
  field_simp
  ring

/-- For dl > 0 and an unmodified fraction 0 < s < 1, the derivative of ln(s/(1 − s)) − dl·ln(1 − s) with respect to s is (1 + dl·s)/(s(1 − s)), the factor multiplying ∂s/∂xi in the equation for the site profile along the channel. -/
theorem antiderivative_for_site_profile_with_finite_mixing (s dl : ℝ) (hs : 0 < s) (hdl : 0 < dl) (hne : 1 - s ≠ 0) (hne1 : s * (1 - s) ≠ 0) :
    deriv (fun s ↦ log (s / (1 - s)) - dl * log (1 - s)) s = (1 + dl * s) / (s * (1 - s)) := by
  have hder : HasDerivAt (fun s ↦ log (s / (1 - s)) - dl * log (1 - s)) _ s :=
    (((hasDerivAt_id' _).fun_div ((hasDerivAt_id' _).const_sub 1) hne).log (by positivity)).fun_sub ((((hasDerivAt_id' _).const_sub 1).log hne).const_mul dl)
  rw [hder.deriv]
  field_simp
  ring

end ReactantAndSiteBalancesInA
